import Mathlib

/-!
# Laser threshold, gain clamping and optimum output coupling

A uniformly pumped single-mode laser obeys rate equations. With four levels, the lower laser level stays empty and the upper is pumped at rate Rv per volume. With three, the laser levels share the total density Nv, and each ground-state atom is pumped at rate wv.

dv is the inversion density (its threshold value where stated), tv the upper-level lifetime, sg the transition cross-section, hv the photon energy, Jv the intensity, and te the inversion's relaxation time without light. Gv is the round-trip small-signal gain, Lv the internal round-trip loss, Tv the output mirror's transmittance, and rv the ratio of small-signal gain to total loss.

For small gain and loss and a perfect rear mirror, the normalised output power is pf = Tv(Gv/(Lv+Tv)−1), in units of half the saturation intensity times the mode area.
-/

open Real

namespace LaserThresholdGainClampingAndOptimum

/-- In the four-level scheme, pumping minus decay minus stimulated emission equals (ΔN₀ − dv(1 + Jv/Iₛ))/tv, with small-signal inversion ΔN₀ = Rv·tv and saturation intensity Iₛ = hv/(sg·tv). -/
theorem four_level_rate_in_saturation_form (dv tv sg hv Jv Rv : ℝ) (hdv : 0 < dv) (htv : 0 < tv) (hsg : 0 < sg) (hhv : 0 < hv)
    (hJv : 0 < Jv) (hRv : 0 < Rv) :
    Rv - dv / tv - sg * Jv * dv / hv = (Rv * tv - dv * (1 + Jv / (hv / (sg * tv)))) / tv := by
  field_simp
  ring

/-- In the three-level scheme, the rate of change of the inversion, twice that of the upper-level density, equals (ΔN₀ − dv(1 + Jv/Iₛ))(1 + wv·tv)/tv. Here the small-signal inversion is ΔN₀ = Nv(wv·tv − 1)/(wv·tv + 1) and the saturation intensity is Iₛ = hv(1 + wv·tv)/(2·sg·tv). -/
theorem three_level_rate_in_saturation_form (Nv dv wv tv sg hv Jv : ℝ) (hNv : 0 < Nv) (hdv : 0 < dv) (hwv : 0 < wv) (htv : 0 < tv)
    (hsg : 0 < sg) (hhv : 0 < hv) (hJv : 0 < Jv) :
    2 * (wv * (Nv - dv) / 2 - (Nv + dv) / (2 * tv) - sg * Jv * dv / hv) = (Nv * (wv * tv - 1) / (wv * tv + 1) - dv * (1 + Jv / (hv * (1 + wv * tv) / (2 * sg * tv)))) * (1 + wv * tv) / tv := by
  field_simp
  ring

/-- With dv the threshold inversion, the three-level small-signal inversion Nv(wv·tv − 1)/(wv·tv + 1) equals dv when wv·tv = (Nv + dv)/(Nv − dv). -/
theorem three_level_threshold_pump_gives_threshold_inversion (Nv dv : ℝ) (hNv : 0 < Nv) (hdv : 0 < dv) (hne : (Nv + dv) / (Nv - dv) + 1 ≠ 0)
    (hne1 : Nv - dv ≠ 0) :
    Nv * ((Nv + dv) / (Nv - dv) - 1) / ((Nv + dv) / (Nv - dv) + 1) = dv := by
  grind

/-- With dv the threshold inversion, the three-level threshold pump rate per atom times the ground-state density (Nv − dv)/2, divided by the four-level threshold rate dv/tv, equals (Nv + dv)/(2·dv). -/
theorem three_to_four_level_threshold_pump_ratio (Nv dv tv : ℝ) (hNv : 0 < Nv) (hdv : 0 < dv) (htv : 0 < tv) (hne : (Nv - dv) * tv ≠ 0) :
    (Nv + dv) / ((Nv - dv) * tv) * ((Nv - dv) / 2) / (dv / tv) = (Nv + dv) / (2 * dv) := by
  grind

/-- Let n be the inversion in units of its threshold value and s the intensity in units of the saturation intensity. The rate of change of n, (rv − n(1 + s))/te, vanishes at n = 1, s = rv − 1. -/
theorem inversion_rate_vanishes_in_lasing_state (rv te : ℝ) (hrv : 0 < rv) (hte : 0 < te) :
    (rv - 1 * (1 + (rv - 1))) / te = 0 := by
  ring

/-- With dv the threshold inversion, the four-level stimulated power per volume, sg·Iₛ(Rv·tv − dv) with Iₛ = hv/(sg·tv), equals the photon energy times the excess of the pump rate Rv over its threshold dv/tv. -/
theorem four_level_stimulated_power_from_excess_pump_rate (dv tv sg hv Rv : ℝ) (hdv : 0 < dv) (htv : 0 < tv) (hsg : 0 < sg) (hhv : 0 < hv)
    (hRv : 0 < Rv) :
    sg * (hv / (sg * tv)) * (Rv * tv - dv) = hv * (Rv - dv / tv) := by
  field_simp

/-- At fixed Gv and Lv, the derivative of the normalised output power with respect to the transmittance Tv is Gv·Lv/(Lv + Tv)² − 1. -/
theorem output_power_derivative_in_transmittance (Gv Lv Tv : ℝ) (hGv : 0 < Gv) (hLv : 0 < Lv) (hTv : 0 < Tv) :
    deriv (fun Tv ↦ Tv * (Gv / (Lv + Tv) - 1)) Tv = Gv * Lv / (Lv + Tv) ^ 2 - 1 := by
  have hder : HasDerivAt (fun Tv ↦ Tv * (Gv / (Lv + Tv) - 1)) _ Tv :=
    (hasDerivAt_id' _).fun_mul (((hasDerivAt_const _ Gv).fun_div ((hasDerivAt_id' _).const_add Lv) (by positivity)).sub_const 1)
  rw [hder.deriv]
  field_simp
  ring

/-- At fixed Gv and Lv, the derivative of the normalised output power with respect to the transmittance vanishes at Tv = √(Gv·Lv) − Lv. -/
theorem output_power_stationary_at_optimum_transmittance (Gv Lv : ℝ) (hGv : 0 < Gv) (hLv : 0 < Lv) (hne : Lv + (√(Gv * Lv) - Lv) ≠ 0) :
    deriv (fun Tv ↦ Tv * (Gv / (Lv + Tv) - 1)) (√(Gv * Lv) - Lv) = 0 := by
  have hder : HasDerivAt (fun Tv ↦ Tv * (Gv / (Lv + Tv) - 1)) _ (√(Gv * Lv) - Lv) :=
    (hasDerivAt_id' _).fun_mul (((hasDerivAt_const _ Gv).fun_div ((hasDerivAt_id' _).const_add Lv) (by positivity)).sub_const 1)
  rw [hder.deriv]
  grind

/-- The normalised output power pf is the product of the normalised available power Gv, the fraction 1 − (Lv + Tv)/Gv of it that enters the mode, and the fraction Tv/(Lv + Tv) of the total loss that is output. -/
theorem output_power_as_available_power_times_two_fractions (Gv Lv Tv pf : ℝ) (hGv : 0 < Gv) (hLv : 0 < Lv) (hTv : 0 < Tv)
    (epf : pf = Tv * (Gv / (Lv + Tv) - 1)) :
    pf = Gv * (1 - (Lv + Tv) / Gv) * Tv / (Lv + Tv) := by
  subst epf
  field_simp

end LaserThresholdGainClampingAndOptimum
